import Mathlib

/-!
# Al₃Sc clusters in aluminium: monomer capture, mixing free energy and nucleation barrier

A dilute solution of Sc in Al contains compact Al₃Sc clusters, and only single Sc atoms (monomers) move. A spherical cluster captures every monomer that reaches its radius Rc. Around it the stationary monomer fraction at distance r from the centre is Cc·(1 − Rc/r), where Cc is the monomer fraction far away. Dd is the monomer diffusion coefficient and Om the volume per lattice site.

Nn is the number of clusters with a given number n of Sc atoms, spread without interaction over Ns lattice sites, with Nn ≪ Ns.

Forming a cluster of n Sc atoms in the supersaturated solution costs the free energy As·n^(2/3) − n·dm. Here As·n^(2/3) is the interface energy, and dm is the chemical potential of Sc minus its value at equilibrium with a flat interface. The critical size ns is the n at which this cost is greatest.
-/

open Real

namespace AlScClustersInAluminiumMonomer

/-- For the monomer fraction Cc·(1 − Rc/r), the surface area of the cluster times Dd/Om times the slope of the profile at r = Rc equals the absorption rate 4π·Rc·Dd·Cc/Om. -/
theorem monomer_absorption_rate_from_diffusion_profile (Rc Dd Om Cc : ℝ) (hRc : 0 < Rc) (hDd : 0 < Dd) (hOm : 0 < Om) (hCc : 0 < Cc) :
    4 * π * Rc ^ 2 * (Dd / Om) * deriv (fun r ↦ Cc * (1 - Rc / r)) Rc = 4 * π * Rc * Dd * Cc / Om := by
  have hder : HasDerivAt (fun r ↦ Cc * (1 - Rc / r)) _ Rc :=
    (((hasDerivAt_const _ Rc).fun_div (hasDerivAt_id' _) (by positivity)).const_sub 1).const_mul Cc
  rw [hder.deriv]
  field_simp
  ring

/-- The mixing term of the cluster free energy in units of kT, Nn·ln(Nn/Ns) − Nn, has the derivative ln(Nn/Ns) with respect to the number of clusters Nn. -/
theorem deriv_cluster_mixing_free_energy (Nn Ns : ℝ) (hNn : 0 < Nn) (hNs : 0 < Ns) :
    deriv (fun Nn ↦ Nn * log (Nn / Ns) - Nn) Nn = log (Nn / Ns) := by
  have hder : HasDerivAt (fun Nn ↦ Nn * log (Nn / Ns) - Nn) _ Nn :=
    ((hasDerivAt_id' _).fun_mul (((hasDerivAt_id' _).div_const Ns).log (by positivity))).fun_sub (hasDerivAt_id' _)
  rw [hder.deriv]
  field_simp
  ring

/-- With the critical size ns = (2·As/(3·dm))³, the nucleation barrier 4·As³/(27·dm²) equals half the product of the critical size and the driving force per Sc atom, ns·dm/2. -/
theorem nucleation_barrier_eq_half_critical_size_mul_driving_force (As dm ns : ℝ) (hAs : 0 < As) (hdm : 0 < dm) (ens : ns = (2 * As / (3 * dm)) ^ 3) :
    4 * As ^ 3 / (27 * dm ^ 2) = ns * dm / 2 := by
  subst ens
  field_simp
  ring

end AlScClustersInAluminiumMonomer
